import Mathlib

/-!
# Algebra and calculus steps for the Dirac exchange energy of the Thomas–Fermi atom

The electrons of a neutral, nonrelativistic atom are treated locally as a uniform spin-unpolarized gas, in atomic units. With Fermi momentum k, the density is n = k³/(3π²). The exchange energy per volume is taken as −(9πn²/k²)∫₀^∞ j₁(y)²/y dy, where y is k times the distance between two points. The spherical Bessel functions are j₀(y) = sin y/y and j₁(y) = (sin y − y cos y)/y²; s1 denotes j₁(y). The integral's value 1/4 follows from the derivative of j₀² + j₁², which falls from one to zero.

To bound the energy shift due to exchange from below, a density n is compared with the Thomas–Fermi density n₀. Here v = n^(1/3) and w = n₀^(1/3) at one point. The kinetic and exchange energy densities are proportional to n^(5/3) and n^(4/3), respectively.
-/

open Real

namespace AlgebraAndCalculusStepsForThe

/-- For y > 0, the derivative of j₀(y)² + j₁(y)² with respect to y is −4j₁(y)²/y. -/
theorem deriv_spherical_bessel_sum_of_squares (y s1 : ℝ) (hy : 0 < y) (es1 : s1 = (sin y - y * cos y) / y ^ 2) :
    deriv (fun y ↦ (sin y / y) ^ 2 + ((sin y - y * cos y) / y ^ 2) ^ 2) y = (-4) * s1 ^ 2 / y := by
  subst es1
  have hder : HasDerivAt (fun y ↦ (sin y / y) ^ 2 + ((sin y - y * cos y) / y ^ 2) ^ 2) _ y :=
    (((hasDerivAt_id' _).sin.fun_div (hasDerivAt_id' _) (by positivity)).fun_pow 2).fun_add ((((hasDerivAt_id' _).sin.fun_sub ((hasDerivAt_id' _).fun_mul (hasDerivAt_id' _).cos)).fun_div ((hasDerivAt_id' _).fun_pow 2) (by positivity)).fun_pow 2)
  rw [hder.deriv]
  grind

/-- For Fermi momentum k > 0 and density n = k³/(3π²), the expression −(9π/4)n²/k² for the exchange energy density equals −k⁴/(4π³). -/
theorem exchange_energy_density_in_fermi_momentum (k : ℝ) (hk : 0 < k) :
    (-9) * π / 4 * (k ^ 3 / (3 * π ^ 2)) ^ 2 / k ^ 2 = (-k ^ 4) / (4 * π ^ 3) := by
  field_simp
  ring

/-- For positive densities, the remainder n^(5/3) − n₀^(5/3) − (5/3)n₀^(2/3)(n − n₀), written as v⁵ − (5/3)w²v³ + (2/3)w⁵, equals (v − w)²(3v³ + 6v²w + 4vw² + 2w³)/3. -/
theorem kinetic_energy_remainder_factorization (v w : ℝ) (hv : 0 < v) (hw : 0 < w) :
    v ^ 5 - 5 / 3 * w ^ 2 * v ^ 3 + 2 / 3 * w ^ 5 = (v - w) ^ 2 * (3 * v ^ 3 + 6 * v ^ 2 * w + 4 * v * w ^ 2 + 2 * w ^ 3) / 3 := by
  ring

/-- For positive densities, twice their sum, 2(v³ + w³), minus the cubic v³ + v²w + vw² + w³ equals (v − w)²(v + w). -/
theorem twice_density_sum_minus_cubic_factorization (v w : ℝ) (hv : 0 < v) (hw : 0 < w) :
    2 * (v ^ 3 + w ^ 3) - (v ^ 3 + v ^ 2 * w + v * w ^ 2 + w ^ 3) = (v - w) ^ 2 * (v + w) := by
  ring

end AlgebraAndCalculusStepsForThe
